import Mathlib

/-!
# Voltage of a floating plate under a pulsed ioniser

A floating plate of capacitance C receives positive ions for half of each period T and negative ions for the other half. With instant switching and no other currents, its voltage V is assumed to obey τ·dV/dt = ±Vₛ − V, where Vₛ is the voltage magnitude at which the ion current vanishes, τ = C/G, and G is a constant conductance.

In the first theorem, t is the time since the positive half began, s is the relaxation time τ, w is Vₛ, and a is the voltage at t = 0.

In the second, voltages are in units of Vₛ, and q = exp(−T/(2τ)). A positive half takes a voltage v to 1 − (1 − v)q, and a negative half takes it to −1 + (1 + v)q. The peak of the settled cycle is (1 − q)/(1 + q).
-/

open Real

namespace VoltageOfAFloatingPlateUnder

/-- For positive t, s, w and a, the voltage V(t) = w − (w − a)·exp(−t/s) satisfies the rate equation of the positive half, s·dV/dt = w − V. -/
theorem exponential_relaxation_solves_positive_half_rate_equation (t s w a : ℝ) (ht : 0 < t) (hs : 0 < s) (hw : 0 < w) (ha : 0 < a) :
    s * deriv (fun t ↦ w - (w - a) * exp ((-t) / s)) t = w - (w - (w - a) * exp ((-t) / s)) := by
  have hder : HasDerivAt (fun t ↦ w - (w - a) * exp ((-t) / s)) _ t :=
    (((hasDerivAt_id' _).fun_neg.div_const s).exp.const_mul (w - a)).const_sub w
  rw [hder.deriv]
  field_simp
  ring

/-- For an initially uncharged plate that receives positive ions first, the first three half periods end at the voltages 1 − q, −1 + (2 − q)q and 1 − (1 − (−1 + (2 − q)q))q. The excess of the second positive peak over the settled peak (1 − q)/(1 + q) is q² times the excess of the first. -/
theorem second_peak_excess_eq_q_sq_mul_first_peak_excess (q : ℝ) (hq : 0 < q) :
    1 - (1 - ((-1) + (2 - q) * q)) * q - (1 - q) / (1 + q) = q ^ 2 * (1 - q - (1 - q) / (1 + q)) := by
  field_simp
  ring

end VoltageOfAFloatingPlateUnder
